import Mathlib

/-!
# Travelling depletion profile in a packed bed of solid trimethylindium

Vapour-free carrier gas enters an isothermal bed of trimethylindium, uniformly loaded with σ₀ moles per unit length. The vapour is dilute and moves in plug flow at constant volume flow Q; changes in vapour stored in the gas are neglected. The transfer area stays constant until the local solid is exhausted. Where solid remains, the concentration c approaches its saturation value cₛ over the saturation length ℓ.

In the theorems, x is the distance from the inlet in units of ℓ, and T is time in units of σ₀ℓ/(Qcₛ). The shortfall s = 1 − c/cₛ and the remaining solid fraction w obey the balances ∂s/∂x = −s and ∂w/∂T = −s where solid remains. For T ≥ 1 a depletion front stands at x = T − 1. Downstream of it, the profiles are s = exp(−(x − T + 1)) and w = 1 − exp(−(x − T + 1)).
-/

open Real

namespace TravellingDepletionProfileInAPacked

/-- For positive x and T, the derivative of the shortfall profile s = exp(−(x − T + 1)) with respect to position x equals −s. -/
theorem shortfall_profile_satisfies_gas_balance (x T : ℝ) (hx : 0 < x) (hT : 0 < T) :
    deriv (fun x ↦ exp (-(x - T + 1))) x = -exp (-(x - T + 1)) := by
  have hder : HasDerivAt (fun x ↦ exp (-(x - T + 1))) _ x :=
    (((hasDerivAt_id' _).sub_const T).add_const 1).fun_neg.exp
  rw [hder.deriv]
  ring

/-- For positive x and T, the derivative of the solid profile w = 1 − exp(−(x − T + 1)) with respect to time T equals minus the shortfall s = exp(−(x − T + 1)). -/
theorem solid_profile_satisfies_depletion_balance (x T : ℝ) (hx : 0 < x) (hT : 0 < T) :
    deriv (fun T ↦ 1 - exp (-(x - T + 1))) T = -exp (-(x - T + 1)) := by
  have hder : HasDerivAt (fun T ↦ 1 - exp (-(x - T + 1))) _ T :=
    (((hasDerivAt_id' _).const_sub x).add_const 1).fun_neg.exp.const_sub 1
  rw [hder.deriv]
  ring

end TravellingDepletionProfileInAPacked
